import Mathlib

/-!
# Logarithmic front end and capacitive differencing stage of an event-driven pixel

In an event-driven pixel, the photocurrent flows through an n-channel transistor in subthreshold saturation. Its current is I0·exp((Vgate/ns − VS)/U), with current prefactor I0, gate voltage Vgate, slope factor ns, fixed source voltage VS and thermal voltage U = kT/q. Voltages are referred to the transistor's bulk. The light ramp gives the photocurrent Ir·exp(r·t), where Ir is the current at reset, r the growth rate and t the time since reset.

An ideal buffer passes the gate voltage to the capacitor C1, which leads to the isolated input node of an inverting amplifier. The capacitor C2 connects this node to the amplifier output. X is the fixed voltage of the node, Vp0 and Vo0 are the gate and amplifier output voltages at reset, and dVp is the change of the gate voltage since reset.
-/

open Real

namespace LogarithmicFrontEndAndCapacitiveDifferencing

/-- If the gate voltage changes by dVp and the amplifier output by −(C1/C2)·dVp, the total charge on the capacitor plates at the input node is the same as at reset. -/
theorem node_charge_unchanged_for_output_shift (C1 C2 X Vp0 Vo0 dVp : ℝ) (hC1 : 0 < C1) (hC2 : 0 < C2) :
    C1 * (X - Vp0 - dVp) + C2 * (X - Vo0 + C1 / C2 * dVp) = C1 * (X - Vp0) + C2 * (X - Vo0) := by
  field_simp
  ring

/-- The derivative of the subthreshold current with respect to the gate voltage, at fixed source voltage, is the current divided by ns·U. -/
theorem deriv_subthreshold_current_wrt_gate_voltage (I0 ns U VS Vgate : ℝ) (hI0 : 0 < I0) (hns : 0 < ns) (hU : 0 < U) (hVS : 0 < VS)
    (hVgate : 0 < Vgate) :
    deriv (fun Vgate ↦ I0 * exp ((Vgate / ns - VS) / U)) Vgate = I0 * exp ((Vgate / ns - VS) / U) / (ns * U) := by
  have hder : HasDerivAt (fun Vgate ↦ I0 * exp ((Vgate / ns - VS) / U)) _ Vgate :=
    ((((hasDerivAt_id' _).div_const ns).sub_const VS).div_const U).exp.const_mul I0
  rw [hder.deriv]
  ring

/-- When the gate voltage is ns·VS + ns·U·ln(I/I0) and the photocurrent I grows as Ir·exp(r·t), the gate voltage rises at the constant rate ns·U·r. -/
theorem gate_voltage_rate_under_exponential_ramp (Ir I0 ns U VS r t : ℝ) (hIr : 0 < Ir) (hI0 : 0 < I0) (hns : 0 < ns) (hU : 0 < U)
    (hVS : 0 < VS) (hr : 0 < r) (ht : 0 < t) :
    deriv (fun t ↦ ns * VS + ns * U * log (Ir * exp (r * t) / I0)) t = ns * U * r := by
  have hder : HasDerivAt (fun t ↦ ns * VS + ns * U * log (Ir * exp (r * t) / I0)) _ t :=
    ((((((hasDerivAt_id' _).const_mul r).exp.const_mul Ir).div_const I0).log (by positivity)).const_mul (ns * U)).const_add (ns * VS)
  rw [hder.deriv]
  field_simp

end LogarithmicFrontEndAndCapacitiveDifferencing
